import Mathlib

/-!
# Cancellation of the reference parameters in the Drago–Wayland equation

The Drago–Wayland equation writes −ΔH of acid–base adduct formation as E·e + C·c, with acid parameters E, C and base parameters e, c.

In the first theorem, reference acid P has E = g1, C = g2, and reference acid Q has E = g3, C = g4; Ws = g1·g4 − g2·g3 is their determinant. The values of −ΔH for base j with P and Q are pj and qj; solving these two equations gives its parameters e = ej and c = cj. Another acid's enthalpies with two reference bases are x times P's plus y times Q's. If the 2×2 reference block of enthalpies has nonzero determinant, that acid has E = x·g1 + y·g3 and C = x·g2 + y·g4.

In the second theorem, x and y are instead the numbers of acids and bases, treated as reals.
-/

open Real

namespace CancellationOfTheReferenceParametersIn

/-- For positive g1, g2, g3, g4, pj, qj, x, y and nonzero Ws, the value E·ej + C·cj for the acid with E = x·g1 + y·g3 and C = x·g2 + y·g4 equals x·pj + y·qj. The four parameters of the reference acids cancel from this adduct enthalpy. -/
theorem predicted_enthalpy_independent_of_reference_parameters (g1 g2 g3 g4 pj qj x y Ws cj ej : ℝ) (hg1 : 0 < g1) (hg2 : 0 < g2) (hg3 : 0 < g3)
    (hg4 : 0 < g4) (hpj : 0 < pj) (hqj : 0 < qj) (hx : 0 < x) (hy : 0 < y) (hne : Ws ≠ 0)
    (eWs : Ws = g1 * g4 - g2 * g3) (ecj : cj = (g1 * qj - g3 * pj) / Ws)
    (eej : ej = (g4 * pj - g2 * qj) / Ws) :
    (x * g1 + y * g3) * ej + (x * g2 + y * g4) * cj = x * pj + y * qj := by
  subst eej ecj eWs
  grind

/-- The x·y entries of the enthalpy table, less the (x − 2)(y − 2) entries outside the two reference rows and two reference columns, number 2(x + y) − 4. This is four fewer than the 2(x + y) acid and base parameters. -/
theorem reference_entry_count_eq_parameter_count_sub_four (x y : ℝ) (hx : 0 < x) (hy : 0 < y) :
    x * y - (x - 2) * (y - 2) = 2 * (x + y) - 4 := by
  ring

end CancellationOfTheReferenceParametersIn
